import Mathlib

/-!
# Silicon chemical potential in mixtures of two metal silicides

A metal M and silicon form line compounds MSi_n at fixed temperature and pressure. Energies are measured from the pure solid elements, and a mixture's Gibbs energy is the sum over its phases. The positive numbers p, q, s are the compounds' silicon-to-metal ratios. Gp, Gq, Gs are their Gibbs energies of formation per mole of metal; gp, gq are those per mole of atoms, so Gp = (1+p)·gp. NM and NS are the total moles of metal and silicon. By the lever rule, a two-phase mixture holds (q·NM−NS)/(q−p) moles of MSi_p and (NS−p·NM)/(q−p) moles of MSi_q. uM and uS are the chemical potentials of metal and silicon; where a silicon reservoir is present, it fixes uS. A phase MSi_p present at equilibrium satisfies Gp = uM + p·uS.
-/

open Real

namespace SiliconChemicalPotentialInMixturesOf

/-- The silicon atom fraction of MSi_q minus that of MSi_p equals (q − p)/((1 + p)(1 + q)). -/
theorem silicon_atom_fraction_difference (p q : ℝ) (hp : 0 < p) (hq : 0 < q) :
    q / (1 + q) - p / (1 + p) = (q - p) / ((1 + p) * (1 + q)) := by
  field_simp
  ring

/-- With the energy per mole of atoms of each coexisting phase MSi_n written as (uM + n·uS)/(1 + n), the quotient (gq − gp)/(q − p) equals (uS − uM)/((1 + p)(1 + q)). -/
theorem per_atom_quotient_eq_scaled_potential_difference (p q uM uS : ℝ) (hp : 0 < p) (hq : 0 < q) (hne : q - p ≠ 0) :
    ((uM + q * uS) / (1 + q) - (uM + p * uS) / (1 + p)) / (q - p) = (uS - uM) / ((1 + p) * (1 + q)) := by
  field_simp
  ring

/-- The derivative of the total Gibbs energy of a mixture of MSi_p and MSi_q with respect to NS at fixed NM, which is the silicon chemical potential, equals (Gq − Gp)/(q − p), independent of the amounts. -/
theorem silicon_potential_in_two_phase_field (p q NM NS Gp Gq : ℝ) (hp : 0 < p) (hq : 0 < q) (hNM : 0 < NM) (hNS : 0 < NS)
    (hne : q - p ≠ 0) :
    deriv (fun NS ↦ (Gp * (q * NM - NS) + Gq * (NS - p * NM)) / (q - p)) NS = (Gq - Gp) / (q - p) := by
  have hder : HasDerivAt (fun NS ↦ (Gp * (q * NM - NS) + Gq * (NS - p * NM)) / (q - p)) _ NS :=
    ((((hasDerivAt_id' _).const_sub (q * NM)).const_mul Gp).fun_add (((hasDerivAt_id' _).sub_const (p * NM)).const_mul Gq)).div_const (q - p)
  rw [hder.deriv]
  ring

/-- The derivative of the total Gibbs energy of a mixture of MSi_p and MSi_q with respect to NM at fixed NS, which is the metal chemical potential, equals (q·Gp − p·Gq)/(q − p), independent of the amounts. -/
theorem metal_potential_in_two_phase_field (p q NM NS Gp Gq : ℝ) (hp : 0 < p) (hq : 0 < q) (hNM : 0 < NM) (hNS : 0 < NS)
    (hne : q - p ≠ 0) :
    deriv (fun NM ↦ (Gp * (q * NM - NS) + Gq * (NS - p * NM)) / (q - p)) NM = (q * Gp - p * Gq) / (q - p) := by
  have hder : HasDerivAt (fun NM ↦ (Gp * (q * NM - NS) + Gq * (NS - p * NM)) / (q - p)) _ NM :=
    (((((hasDerivAt_id' _).const_mul q).sub_const NS).const_mul Gp).fun_add ((((hasDerivAt_id' _).const_mul p).const_sub NS).const_mul Gq)).div_const (q - p)
  rw [hder.deriv]
  ring

/-- The Gibbs energy of decomposing one mole of MSi_q into MSi_p and MSi_s equals (q − p)(s − q)/(s − p) times the step in silicon potential from the MSi_p + MSi_q field to the MSi_q + MSi_s field. -/
theorem decomposition_energy_eq_scaled_potential_step (p q s Gp Gq Gs : ℝ) (hp : 0 < p) (hq : 0 < q) (hs : 0 < s) (hne : s - p ≠ 0)
    (hne1 : s - q ≠ 0) (hne2 : q - p ≠ 0) :
    ((s - q) * Gp + (q - p) * Gs) / (s - p) - Gq = (q - p) * (s - q) / (s - p) * ((Gs - Gq) / (s - q) - (Gq - Gp) / (q - p)) := by
  field_simp
  ring

/-- The quotient (gq − gp)/(q − p), formed with energies per mole of atoms, minus the correct silicon potential ((1 + q)·gq − (1 + p)·gp)/(q − p) equals (p·gp − q·gq)/(q − p). -/
theorem silicon_potential_error_from_per_atom_energies (p q gp gq : ℝ) (hp : 0 < p) (hq : 0 < q) (hne : q - p ≠ 0) :
    (gq - gp) / (q - p) - ((1 + q) * gq - (1 + p) * gp) / (q - p) = (p * gp - q * gq) / (q - p) := by
  ring

/-- Converting one mole of MSi_p into MSi_q with silicon from a reservoir at potential uS changes the Gibbs energy of sample and reservoir by (Gq − q·uS) − (Gp − p·uS). This equals q − p times the difference between the two-phase silicon potential (Gq − Gp)/(q − p) and uS. -/
theorem conversion_energy_with_silicon_reservoir (p q Gp Gq uS : ℝ) (hp : 0 < p) (hq : 0 < q) (hne : q - p ≠ 0) :
    Gq - q * uS - (Gp - p * uS) = (q - p) * ((Gq - Gp) / (q - p) - uS) := by
  field_simp
  ring

end SiliconChemicalPotentialInMixturesOf
